import Mathlib

/-!
# Algebra of the precessional threshold for a hard-axis field pulse

A uniformly magnetised elliptical layer has unit magnetisation (mx, my, mz) along its in-plane easy axis, in-plane hard axis and normal; n1, n2, n3 are the corresponding demagnetising factors. Ms is the saturation magnetisation; Hk and Hd are the positive in-plane and out-of-plane anisotropy fields. Starting at rest at (1, 0, 0), the magnetisation precesses without damping or thermal noise in a suddenly applied, constant hard-axis field H > 0.

With h = H/Hk and d = Hd/Hk, the energy density in units of μ₀·Ms·Hk is en = my²/2 + d·mz²/2 − h·my. It keeps its initial value zero, so, writing y for my, mz² = y(2h−y)/d. The quadratic Q = d − 2hy − (d−1)y² governs the motion: passing the hard axis means that mx changes sign, which requires Q to vanish.
-/

open Real

namespace AlgebraOfThePrecessionalThresholdFor

/-- With mx² = 1 − my² − mz², the demagnetising sum n1·mx² + n2·my² + n3·mz² equals the constant n1 plus (n2 − n1)·my² + (n3 − n1)·mz². -/
theorem demagnetising_energy_in_terms_of_my_mz (my mz n1 n2 n3 : ℝ) (hn1 : 0 < n1) (hn2 : 0 < n2) (hn3 : 0 < n3) :
    n1 * (1 - my ^ 2 - mz ^ 2) + n2 * my ^ 2 + n3 * mz ^ 2 = n1 + (n2 - n1) * my ^ 2 + (n3 - n1) * mz ^ 2 := by
  ring

/-- Completing the square in my, the scaled energy density equals (my − h)²/2 + d·mz²/2 − h²/2. -/
theorem scaled_energy_completed_square (my mz h d en : ℝ) (hh : 0 < h) (hd : 0 < d)
    (een : en = my ^ 2 / 2 + d * mz ^ 2 / 2 - h * my) :
    en = (my - h) ^ 2 / 2 + d * mz ^ 2 / 2 - h ^ 2 / 2 := by
  subst een
  ring

end AlgebraOfThePrecessionalThresholdFor
